import Mathlib

/-!
# The oxygen-pressure optimum in oxide deposition from disilane

Disilane (S) and oxygen (O) compete for equivalent, singly occupied surface sites at fixed temperature and mix randomly. Reaction between neighbouring S and O limits oxide deposition: the rate per site is R = kθ_Sθ_O, with coverages θ and coverage-independent rate constant k. Each O₂ yields m adsorbates (1: molecular, 2: dissociative). With partial pressures P and adsorption equilibrium constants K, a = K_S·P_S and b = (K_O·P_O)^(1/m). Adsorption equilibrium gives θ_S = a/(1+a+b), θ_O = b/(1+a+b) and R/k = ab/(1+a+b)²; R_max is this rate at the optimum b = 1+a. In the reaction-order theorems x = K_O·P_O; in the peak-shape theorems x = b/(1+a). Without adsorption equilibrium, the steady-state rate maximised over oxygen pressure is taken as given: ka/(√(1+a)+√(1+a+es))², where es = k/d_S and d_S is disilane's desorption rate constant.
-/

open Real

namespace TheOxygenPressureOptimumInOxide

/-- At fixed a, the derivative of the Langmuir–Hinshelwood rate R/k = ab/(1+a+b)² with respect to b is a(1+a−b)/(1+a+b)³. -/
theorem rate_derivative_in_oxygen_weight (a b : ℝ) (ha : 0 < a) (hb : 0 < b) :
    deriv (fun b ↦ a * b / (1 + a + b) ^ 2) b = a * (1 + a - b) / (1 + a + b) ^ 3 := by
  have hder : HasDerivAt (fun b ↦ a * b / (1 + a + b) ^ 2) _ b :=
    ((hasDerivAt_id' _).const_mul a).fun_div (((hasDerivAt_id' _).const_add (1 + a)).fun_pow 2) (by positivity)
  rw [hder.deriv]
  field_simp
  ring

/-- At b = 1+a, the rate R/k equals a/(4(1+a)). -/
theorem rate_at_oxygen_optimum (a : ℝ) (ha : 0 < a) :
    a * (1 + a) / (1 + a + (1 + a)) ^ 2 = a / (4 * (1 + a)) := by
  field_simp
  ring

/-- For molecular adsorption, where b = x = K_O·P_O, the reaction order in oxygen, x·∂ln(R/k)/∂x at fixed a, is 1 − 2θ_O with θ_O = x/(1+a+x). -/
theorem oxygen_reaction_order_molecular (a x : ℝ) (ha : 0 < a) (hx : 0 < x) :
    x * deriv (fun x ↦ log (a * x / (1 + a + x) ^ 2)) x = 1 - 2 * x / (1 + a + x) := by
  have hder : HasDerivAt (fun x ↦ log (a * x / (1 + a + x) ^ 2)) _ x :=
    (((hasDerivAt_id' _).const_mul a).fun_div (((hasDerivAt_id' _).const_add (1 + a)).fun_pow 2) (by positivity)).log (by positivity)
  rw [hder.deriv]
  field_simp
  ring

/-- For dissociative adsorption, where b = √x and x = K_O·P_O, the reaction order in oxygen, x·∂ln(R/k)/∂x at fixed a, is (1 − 2θ_O)/2 with θ_O = √x/(1+a+√x). -/
theorem oxygen_reaction_order_dissociative (a x : ℝ) (ha : 0 < a) (hx : 0 < x) :
    x * deriv (fun x ↦ log (a * √x / (1 + a + √x) ^ 2)) x = (1 - 2 * √x / (1 + a + √x)) / 2 := by
  have hder : HasDerivAt (fun x ↦ log (a * √x / (1 + a + √x) ^ 2)) _ x :=
    ((((hasDerivAt_id' _).sqrt (by positivity)).const_mul a).fun_div ((((hasDerivAt_id' _).sqrt (by positivity)).const_add (1 + a)).fun_pow 2) (by positivity)).log (by positivity)
  rw [hder.deriv]
  field_simp
  rw [Real.sq_sqrt (by positivity)]
  ring

/-- At fixed a, the equilibrium oxygen coverage θ_O = b/(1+a+b) satisfies b·∂θ_O/∂b = θ_O(1 − θ_O). -/
theorem oxygen_coverage_response (a b : ℝ) (ha : 0 < a) (hb : 0 < b) :
    b * deriv (fun b ↦ b / (1 + a + b)) b = b / (1 + a + b) * (1 - b / (1 + a + b)) := by
  have hder : HasDerivAt (fun b ↦ b / (1 + a + b)) _ b :=
    (hasDerivAt_id' _).fun_div ((hasDerivAt_id' _).const_add (1 + a)) (by positivity)
  rw [hder.deriv]
  field_simp

/-- The rate R/k = ab/(1+a+b)² equals a/(1+a) times θ_O(1 − θ_O), where θ_O = b/(1+a+b). -/
theorem rate_in_terms_of_oxygen_coverage (a b : ℝ) (ha : 0 < a) (hb : 0 < b) :
    a / (1 + a) * b / (1 + a + b) * (1 - b / (1 + a + b)) = a * b / (1 + a + b) ^ 2 := by
  field_simp
  ring

/-- The ratio of the largest steady-state rate to its quasi-equilibrium value R_max, namely 4(1+a)/(√(1+a)+√(1+a+es))², has derivative −1/(2(1+a)) with respect to es at es = 0. -/
theorem peak_rate_first_order_correction_to_quasi_equilibrium (a : ℝ) (ha : 0 < a) (hne : (√(1 + a) + √(1 + a + 0)) ^ 2 ≠ 0) :
    deriv (fun es ↦ 4 * (1 + a) / (√(1 + a) + √(1 + a + es)) ^ 2) 0 = (-1) / (2 * (1 + a)) := by
  have hder : HasDerivAt (fun es ↦ 4 * (1 + a) / (√(1 + a) + √(1 + a + es)) ^ 2) _ 0 :=
    (hasDerivAt_const _ (4 * (1 + a))).fun_div (((((hasDerivAt_id' _).const_add (1 + a)).sqrt (by positivity)).const_add (√(1 + a))).fun_pow 2) (by positivity)
  rw [hder.deriv]
  grind

/-- With adsorption at equilibrium and b = x(1+a), the ratio R/R_max equals 1 − ((x−1)/(x+1))² for every positive a. -/
theorem peak_shape_of_normalised_rate (a x : ℝ) (ha : 0 < a) (hx : 0 < x) :
    a * (x * (1 + a)) / (1 + a + x * (1 + a)) ^ 2 / (a / (4 * (1 + a))) = 1 - ((x - 1) / (x + 1)) ^ 2 := by
  field_simp
  ring

/-- For positive x = b/(1+a), the two expressions 4x/(1+x)² and 1 − ((x−1)/(x+1))² for the normalised rate R/R_max are equal. -/
theorem peak_shape_two_forms_agree (x : ℝ) (hx : 0 < x) :
    4 * x / (1 + x) ^ 2 = 1 - ((x - 1) / (x + 1)) ^ 2 := by
  field_simp
  ring

end TheOxygenPressureOptimumInOxide
